import Mathlib

/-!
# Quotient digit selection in SRT division

An SRT divider produces a quotient digit by digit in radix r, with integer digits from −a to a. Each step multiplies the partial remainder w by r and subtracts the chosen digit times the divisor d; s1, s2 and s3 are three successive digits. The redundancy factor rho = a/(r − 1) lies between 1/2 and 1, and a correct selection keeps every remainder between −rho·d and rho·d. Digit k does so when the shifted remainder r·w lies between its lower limit (k − rho)·d and its upper limit (k + rho)·d. The divisor range from 1/2 to 1 is divided into intervals with lower end D and width dl. In each interval, one constant separates the digits k − 1 and k, and its window contains the values that are correct for every divisor in the interval.
-/

open Real

namespace QuotientDigitSelectionInSrtDivision

/-- After three steps with positive digits s1, s2 and s3, the partial remainder is r³ times the difference between the starting remainder w and the divisor times the three-digit quotient. -/
theorem remainder_after_three_steps (w d s1 s2 s3 r : ℝ) (hw : 0 < w) (hd : 0 < d) (hs1 : 0 < s1) (hs2 : 0 < s2)
    (hs3 : 0 < s3) (hr : 0 < r) :
    r * (r * (r * w - s1 * d) - s2 * d) - s3 * d = r ^ 3 * (w - d * (s1 / r + s2 / r ^ 2 + s3 / r ^ 3)) := by
  field_simp
  ring

/-- In a step with the largest digit a, the difference between the partial remainder and its bound a/(r − 1)·d is multiplied by r. -/
theorem remainder_excess_scales_by_radix (w d a r : ℝ) (hw : 0 < w) (hd : 0 < d) (ha : 0 < a) (hr : 0 < r) (hne : r - 1 ≠ 0) :
    r * w - a * d - a / (r - 1) * d = r * (w - a / (r - 1) * d) := by
  field_simp
  ring

/-- For a positive digit k, the window for the constant separating k − 1 and k has the width (2·rho − 1)·D − (k − rho)·dl. -/
theorem selection_window_width_of_pos_digit (k rho D dl : ℝ) (hk : 0 < k) (hrho : 0 < rho) (hD : 0 < D) (hdl : 0 < dl) :
    (k - 1 + rho) * D - (k - rho) * (D + dl) = (2 * rho - 1) * D - (k - rho) * dl := by
  ring

/-- For a positive digit k, the upper limit of digit k − 1 at the divisor D + dl minus the lower limit of digit k at the divisor D is (2·rho − 1)·D − (1 − k − rho)·dl. -/
theorem upper_limit_at_upper_end_sub_lower_limit_at_lower_end (k rho D dl : ℝ) (hk : 0 < k) (hrho : 0 < rho) (hD : 0 < D) (hdl : 0 < dl) :
    (k - 1 + rho) * (D + dl) - (k - rho) * D = (2 * rho - 1) * D - (1 - k - rho) * dl := by
  ring

/-- With rho = a/(r − 1), the bound (2·rho − 1)/(2·(a − rho)) on the width of the divisor intervals equals (1 − (r − 1)/(2·a))/(r − 2). -/
theorem interval_width_bound_in_radix_and_largest_digit (a r : ℝ) (ha : 0 < a) (hr : 0 < r) (hne : 2 * (a - a / (r - 1)) ≠ 0) (hne1 : r - 1 ≠ 0)
    (hne2 : r - 2 ≠ 0) :
    (2 * a / (r - 1) - 1) / (2 * (a - a / (r - 1))) = (1 - (r - 1) / (2 * a)) / (r - 2) := by
  grind

end QuotientDigitSelectionInSrtDivision
